import Mathlib

/-!
# Estimating a resonance energy by complex rotation and rescaling

Two electrons move outside a model core with Hamiltonian H = K + V, where K (kinetic energy plus an inverse-square core term) is homogeneous of degree −2 in the coordinates and the Coulomb energy V of degree −1. Rotating the coordinates, r → r·exp(iθ), gives H(θ) = exp(−2iθ)K + exp(−iθ)V. For a trial vector, kk and vv denote the means of exp(−2iθ)K and exp(−iθ)V, phases included, in the product without complex conjugation. These means are generally complex; the theorems take kk and vv as positive real numbers. Changing θ by a complex amount χ at fixed vector turns the mean energy kk + vv into z²·kk + z·vv, with z = exp(−iχ). This is stationary at z = −vv/(2·kk), and its value there, W*, is taken as the estimate of the resonance pole.
-/

open Real

namespace EstimatingAResonanceEnergyByComplex

/-- At the scale factor z = −vv/(2·kk), the rescaled mean energy z²·kk + z·vv equals W* = −vv²/(4·kk). -/
theorem rescaled_energy_at_stationary_scale (kk vv : ℝ) (hkk : 0 < kk) (hvv : 0 < vv) :
    ((-vv) / (2 * kk)) ^ 2 * kk + (-vv) / (2 * kk) * vv = (-vv ^ 2) / (4 * kk) := by
  field_simp
  ring

/-- The derivative of W* = −vv²/(4·kk) with respect to kk, at fixed vv, equals z², where z = −vv/(2·kk). -/
theorem deriv_pole_estimate_wrt_kinetic_mean_eq_scale_sq (kk vv : ℝ) (hkk : 0 < kk) (hvv : 0 < vv) :
    deriv (fun kk ↦ (-vv ^ 2) / (4 * kk)) kk = ((-vv) / (2 * kk)) ^ 2 := by
  have hder : HasDerivAt (fun kk ↦ (-vv ^ 2) / (4 * kk)) _ kk :=
    (hasDerivAt_const _ (-vv ^ 2)).fun_div ((hasDerivAt_id' _).const_mul 4) (by positivity)
  rw [hder.deriv]
  ring

/-- The estimate W* = −vv²/(4·kk) divided by the scale factor z = −vv/(2·kk) equals vv/2, half the mean of the rotated Coulomb energy. -/
theorem pole_estimate_div_scale_eq_half_potential_mean (kk vv : ℝ) (hkk : 0 < kk) (hvv : 0 < vv) (hne : (-vv) / (2 * kk) ≠ 0) :
    (-vv ^ 2) / (4 * kk) / ((-vv) / (2 * kk)) = vv / 2 := by
  field_simp
  ring

/-- The mean energy without rescaling, kk + vv, equals W* + kk·(1 − z)², where W* = −vv²/(4·kk) and z = −vv/(2·kk). -/
theorem unscaled_energy_eq_pole_estimate_add_quadratic_term (kk vv : ℝ) (hkk : 0 < kk) (hvv : 0 < vv) :
    (-vv ^ 2) / (4 * kk) + kk * (1 + vv / (2 * kk)) ^ 2 = kk + vv := by
  field_simp
  ring

end EstimatingAResonanceEnergyByComplex
